import Mathlib

/-!
# Flat-band voltage of an SiO₂/HfO₂ gate stack with an interface potential step

A capacitor consists of silicon, an SiO₂ layer of thickness s and permittivity e1, an HfO₂ layer of thickness t and permittivity e2, and a metal gate. Fixed charge sits at the Si/SiO₂ interface (q1 per area), at the SiO₂/HfO₂ interface (q2 per area) and uniformly in the HfO₂ (r per volume). The SiO₂ itself is free of charge. A neutral double layer at the SiO₂/HfO₂ interface produces the potential step D, the potential on the HfO₂ side minus that on the SiO₂ side. All these quantities are taken as positive.

The flat-band voltage minus the work-function difference (metal minus silicon, divided by the elementary charge) is D − q1·(s + e1·t/e2)/e1 − q2·t/e2 − r·t²/(2·e2). Without the q1 term, this expression is called the offset at HfO₂ thickness t.
-/

open Real

namespace FlatBandVoltageOfAnSio

/-- The derivative of the flat-band voltage, taken relative to the work-function difference, with respect to the SiO₂ thickness s at fixed HfO₂ thickness is −q1/e1. -/
theorem deriv_flat_band_voltage_wrt_oxide_thickness (q1 q2 r s t e1 e2 D : ℝ) (hq1 : 0 < q1) (hq2 : 0 < q2) (hr : 0 < r) (hs : 0 < s)
    (ht : 0 < t) (he1 : 0 < e1) (he2 : 0 < e2) (hD : 0 < D) :
    deriv (fun s ↦ D - q1 * (s + e1 * t / e2) / e1 - q2 * t / e2 - r * t ^ 2 / (2 * e2)) s = (-q1) / e1 := by
  have hder : HasDerivAt (fun s ↦ D - q1 * (s + e1 * t / e2) / e1 - q2 * t / e2 - r * t ^ 2 / (2 * e2)) _ s :=
    ((((((hasDerivAt_id' _).add_const (e1 * t / e2)).const_mul q1).div_const e1).const_sub D).sub_const (q2 * t / e2)).sub_const (r * t ^ 2 / (2 * e2))
  rw [hder.deriv]
  ring

/-- Three times the offset at HfO₂ thickness t, minus three times the offset at 2t, plus the offset at 3t, equals the interface potential step D. -/
theorem interface_step_eq_combination_of_three_offsets (q2 r t e2 D : ℝ) (hq2 : 0 < q2) (hr : 0 < r) (ht : 0 < t) (he2 : 0 < e2) (hD : 0 < D) :
    3 * (D - q2 * t / e2 - r * t ^ 2 / (2 * e2)) - 3 * (D - q2 * (2 * t) / e2 - r * (2 * t) ^ 2 / (2 * e2)) + (D - q2 * (3 * t) / e2 - r * (3 * t) ^ 2 / (2 * e2)) = D := by
  ring

end FlatBandVoltageOfAnSio
